import Mathlib

/-!
# Charging a CMOS wire through a resistor or a transistor

A wire is modelled as one node with constant capacitance Cs to ground, charged from a constant supply voltage Vs through a pull-up, without inductance or leakage. The charging current is Cs·dv/dt = −Cs·du/dt, where v is the node voltage and u = Vs − v the drop across the pull-up.

A linear pull-up has resistance Rs, and t is the time since the rise began. A square-law transistor pull-up with gain parameter ks and overdrive Us (supply minus threshold magnitude) carries ks·(Us·u − u²/2) in its triode region, u ≤ Us. For it, t counts from entry into that region, and y = ks·Us·t/Cs is the scaled time.

For a clock line of frequency f, driven through Rs in both directions for half a period each, x = exp(−1/(2·f·Rs·Cs)) is the decay factor per half period.
-/

open Real

namespace ChargingACmosWireThroughA

/-- For the node voltage v = Vs − Vs·exp(−t/(Rs·Cs)), the charging current Cs·dv/dt equals (Vs/Rs)·exp(−t/(Rs·Cs)). -/
theorem linear_pull_up_charging_current (t Cs Vs Rs : ℝ) (ht : 0 < t) (hCs : 0 < Cs) (hVs : 0 < Vs) (hRs : 0 < Rs) :
    Cs * deriv (fun t ↦ Vs - Vs * exp ((-t) / (Rs * Cs))) t = Vs / Rs * exp ((-t) / (Rs * Cs)) := by
  have hder : HasDerivAt (fun t ↦ Vs - Vs * exp ((-t) / (Rs * Cs))) _ t :=
    (((hasDerivAt_id' _).fun_neg.div_const (Rs * Cs)).exp.const_mul Vs).const_sub Vs
  rw [hder.deriv]
  field_simp

/-- For the drop u = 2·Us/(1 + exp(y)) with y = ks·Us·t/Cs, the charging current −Cs·du/dt equals 2·ks·Us²·exp(y)/(1 + exp(y))². -/
theorem charging_current_of_triode_drop (t Cs Us ks : ℝ) (ht : 0 < t) (hCs : 0 < Cs) (hUs : 0 < Us) (hks : 0 < ks) :
    (-Cs) * deriv (fun t ↦ 2 * Us / (1 + exp (ks * Us * t / Cs))) t = 2 * ks * Us ^ 2 * exp (ks * Us * t / Cs) / (1 + exp (ks * Us * t / Cs)) ^ 2 := by
  have hder : HasDerivAt (fun t ↦ 2 * Us / (1 + exp (ks * Us * t / Cs))) _ t :=
    (hasDerivAt_const _ (2 * Us)).fun_div ((((hasDerivAt_id' _).const_mul (ks * Us)).div_const Cs).exp.const_add 1) (by positivity)
  rw [hder.deriv]
  field_simp
  ring

/-- At the drop u = 2·Us/(1 + exp(y)), the triode law ks·(Us·u − u²/2) gives the current 2·ks·Us²·exp(y)/(1 + exp(y))². -/
theorem transistor_current_at_triode_drop (Us ks y : ℝ) (hUs : 0 < Us) (hks : 0 < ks) (hy : 0 < y) :
    ks * (Us * (2 * Us / (1 + exp y)) - (2 * Us / (1 + exp y)) ^ 2 / 2) = 2 * ks * Us ^ 2 * exp y / (1 + exp y) ^ 2 := by
  field_simp
  ring

/-- The high level v_H = Vs/(1 + x) and the low level v_L = Vs·x/(1 + x) satisfy the condition for the charging half period, Vs − v_H = (Vs − v_L)·x. -/
theorem clock_levels_satisfy_charging_condition (Vs x : ℝ) (hVs : 0 < Vs) (hx : 0 < x) :
    Vs - Vs / (1 + x) = (Vs - Vs * x / (1 + x)) * x := by
  field_simp
  ring

/-- The voltage swing between the high level Vs/(1 + x) and the low level Vs·x/(1 + x) is Vs·(1 − x)/(1 + x). -/
theorem swing_between_clock_levels (Vs x : ℝ) (hVs : 0 < Vs) (hx : 0 < x) :
    Vs / (1 + x) - Vs * x / (1 + x) = Vs * (1 - x) / (1 + x) := by
  ring

end ChargingACmosWireThroughA
